import Mathlib

/-!
# Hard-sphere model of Si self-recoils: energy of relative motion and energy dependence of the stopping

A projectile of mass M1 and speed v collides classically and elastically with a free target atom of mass M2 at rest. The centre of mass moves at M1·v/(M1 + M2), and only the energy of relative motion can become potential energy.

For a Si recoil in Si the masses are equal. Let u be the projectile's kinetic energy and g the height of the Born–Mayer repulsion V(r) = g·exp(−r/b), with centre distance r and decay length b. The atoms are replaced by hard spheres touching at the head-on turning distance R, where V(R) = u/2. For u < 2g this gives R = b·log(2g/u), with log the natural logarithm. With randomly placed targets of number density n, cross-section πR² and mean energy transfer u/2, the mean energy loss per unit length is (π/2)·n·b²·u·(log(2g/u))².
-/

open Real

namespace HardSphereModelOfSiSelf

/-- The projectile's kinetic energy minus the kinetic energy of the centre-of-mass motion equals the fraction M2/(M1 + M2) of the projectile's kinetic energy M1·v²/2. -/
theorem relative_motion_energy_eq_mass_fraction_of_projectile_energy (M1 M2 v : ℝ) (hM1 : 0 < M1) (hM2 : 0 < M2) (hv : 0 < v) :
    M1 * v ^ 2 / 2 - (M1 + M2) / 2 * (M1 * v / (M1 + M2)) ^ 2 = M2 / (M1 + M2) * M1 * v ^ 2 / 2 := by
  field_simp
  ring

/-- For positive u and g, the factor u·L² of the mean energy loss per unit length, where L = log(2g/u), has derivative L·(L − 2) with respect to the projectile energy u. -/
theorem deriv_of_energy_factor_in_energy_loss (u g : ℝ) (hu : 0 < u) (hg : 0 < g) :
    deriv (fun u ↦ u * (log (2 * g / u)) ^ 2) u = log (2 * g / u) * (log (2 * g / u) - 2) := by
  have hder : HasDerivAt (fun u ↦ u * (log (2 * g / u)) ^ 2) _ u :=
    (hasDerivAt_id' _).fun_mul ((((hasDerivAt_const _ (2 * g)).fun_div (hasDerivAt_id' _) (by positivity)).log (by positivity)).fun_pow 2)
  rw [hder.deriv]
  field_simp
  ring

end HardSphereModelOfSiSelf
